import Mathlib

/-!
# Surface step above a buried nitride layer in silicon

Nitrogen implanted into silicon forms a buried nitride layer. The surface step is the height of the implanted surface above the unimplanted surface beside it, positive upwards. The lateral size is fixed, there are no voids, and silicon outside the layer keeps its density.

P is the number of nitrogen atoms implanted per area. The nitride has ma nitrogen atoms and sa silicon atoms per formula unit, and nc formula units per volume; nh is the number of atoms per volume in silicon. Y is the mean number of silicon atoms sputtered per implanted nitrogen atom, and et is the fraction of the implanted nitrogen bound in the nitride; the rest escapes and leaves no volume behind. D is the original thickness of the silicon in the balance. Where Y and et do not appear, no silicon is lost and all nitrogen is bound.
-/

open Real

namespace SurfaceStepAboveABuriedNitride

/-- The derivative of the surface step with respect to the nitride density nc, multiplied by nc, equals minus the step divided by 1 − sa·nc/nh, provided this divisor is not zero. -/
theorem surface_step_sensitivity_to_nitride_density (P ma sa nc nh : ℝ) (hP : 0 < P) (hma : 0 < ma) (hsa : 0 < sa) (hnc : 0 < nc)
    (hnh : 0 < nh) (hne : 1 - sa * nc / nh ≠ 0) :
    deriv (fun nc ↦ P / (ma * nc) - sa * P / (ma * nh)) nc * nc = (-(P / (ma * nc) - sa * P / (ma * nh))) / (1 - sa * nc / nh) := by
  have hder : HasDerivAt (fun nc ↦ P / (ma * nc) - sa * P / (ma * nh)) _ nc :=
    ((hasDerivAt_const _ P).fun_div ((hasDerivAt_id' _).const_mul ma) (by positivity)).sub_const (sa * P / (ma * nh))
  rw [hder.deriv]
  grind

/-- The thickness of the remaining silicon plus that of the nitride, minus the original thickness D, equals the nitride thickness times 1 − sa·nc/nh, minus the thickness Y·P/nh of the sputtered silicon. -/
theorem surface_step_with_sputtering_and_nitrogen_loss (P ma sa nc nh Y et D : ℝ) (hP : 0 < P) (hma : 0 < ma) (hsa : 0 < sa) (hnc : 0 < nc)
    (hnh : 0 < nh) (hY : 0 < Y) (het : 0 < et) (hD : 0 < D) :
    (nh * D - Y * P - sa * et * P / ma) / nh + et * P / (ma * nc) - D = et * P / (ma * nc) * (1 - sa * nc / nh) - Y * P / nh := by
  field_simp
  ring

end SurfaceStepAboveABuriedNitride
